import Mathlib

/-!
# X-ray ray bending in the far field of a screw dislocation in silicon

An X-ray wavefield crosses silicon far from a screw dislocation (symmetric Laue geometry, two beams, no absorption, eikonal approximation). The Bragg angle is th, z is depth, and x runs along the reciprocal lattice vector h. The diffracted-to-incident amplitude ratio ξ is xip on branch +1 and xim on branch −1. The diffracted beam carries the intensity share w = ξ²/(1 + ξ²), and rays have slope dx/dz = (2w − 1) tan(th). The tie-point parameter η = (ξ − 1/ξ)/2 is ei at z = 0 and et at depth z; strain changes it at the rate B = dη/dz, taken constant.

The dislocation lies along h ∥ [110], with Burgers vector b, displacement u and nn = h·b. Elastic anisotropy enters through qq = √(2C₄₄/(C₁₁ − C₁₂)). In the last theorem, yy (along [−110]) and z (along [001]) are measured from the dislocation line.
-/

open Real

namespace XRayRayBendingInThe

/-- On branch +1, where ξ = ei + √(1 + ei²), the sideways flow factor 2w − 1 equals ei/√(1 + ei²). -/
theorem sideways_flow_factor_on_plus_branch (ei xip : ℝ) (hne : 1 + xip ^ 2 ≠ 0) (hne1 : √(1 + ei ^ 2) ≠ 0)
    (exip : xip = ei + √(1 + ei ^ 2)) :
    2 * xip ^ 2 / (1 + xip ^ 2) - 1 = ei / √(1 + ei ^ 2) := by
  subst exip
  grind

/-- On branch −1, where ξ = ei − √(1 + ei²), the sideways flow factor 2w − 1 equals −ei/√(1 + ei²). -/
theorem sideways_flow_factor_on_minus_branch (ei xim : ℝ) (hne : 1 + xim ^ 2 ≠ 0) (hne1 : √(1 + ei ^ 2) ≠ 0)
    (exim : xim = ei - √(1 + ei ^ 2)) :
    2 * xim ^ 2 / (1 + xim ^ 2) - 1 = (-ei) / √(1 + ei ^ 2) := by
  subst exim
  grind

/-- For positive z, B and th, the hyperbolic path x(z) = tan(th)·[√(1 + (ei + Bz)²) − √(1 + ei²)]/B has slope tan(th)·et/√(1 + et²), with et = ei + Bz. This is the ray slope on branch +1. -/
theorem hyperbolic_path_has_plus_branch_ray_slope (z B ei th et : ℝ) (hz : 0 < z) (hB : 0 < B) (hth : 0 < th) (hne : √(1 + et ^ 2) ≠ 0)
    (eet : et = ei + B * z) :
    deriv (fun z ↦ tan th * (√(1 + (ei + B * z) ^ 2) - √(1 + ei ^ 2)) / B) z = tan th * et / √(1 + et ^ 2) := by
  subst eet
  have hder : HasDerivAt (fun z ↦ tan th * (√(1 + (ei + B * z) ^ 2) - √(1 + ei ^ 2)) / B) _ z :=
    ((((((((hasDerivAt_id' _).const_mul B).const_add ei).fun_pow 2).const_add 1).sqrt (by positivity)).sub_const (√(1 + ei ^ 2))).const_mul (tan th)).div_const B
  rw [hder.deriv]
  field_simp
  ring

/-- For B > 0, the diffracted share on branch +1, w = [1 + η/√(1 + η²)]/2 with η = ei + Bz, has depth derivative B/[2(1 + ei²)^(3/2)] at z = 0. -/
theorem initial_depth_derivative_of_diffracted_share (B ei : ℝ) (hB : 0 < B) (hne : √(1 + (ei + B * 0) ^ 2) ≠ 0)
    (hne1 : 2 * (√(1 + ei ^ 2)) ^ 3 ≠ 0) :
    deriv (fun z ↦ (1 + (ei + B * z) / √(1 + (ei + B * z) ^ 2)) / 2) 0 = B / (2 * (√(1 + ei ^ 2)) ^ 3) := by
  have hder : HasDerivAt (fun z ↦ (1 + (ei + B * z) / √(1 + (ei + B * z) ^ 2)) / 2) _ 0 :=
    (((((hasDerivAt_id' _).const_mul B).const_add ei).fun_div ((((((hasDerivAt_id' _).const_mul B).const_add ei).fun_pow 2).const_add 1).sqrt (by positivity)) (by positivity)).const_add 1).div_const 2
  rw [hder.deriv]
  field_simp
  rw [Real.sq_sqrt (by positivity)]
  ring

/-- For positive z, yy, qq and nn, the dislocation's displacement in units of the plane spacing, h·u = nn·arctan(z/(qq·yy))/(2π), has depth derivative nn·qq·yy/[2π(qq²·yy² + z²)]. -/
theorem depth_derivative_of_screw_dislocation_displacement (z yy qq nn : ℝ) (hz : 0 < z) (hyy : 0 < yy) (hqq : 0 < qq) (hnn : 0 < nn) :
    deriv (fun z ↦ nn * arctan (z / (qq * yy)) / (2 * π)) z = nn * qq * yy / (2 * π * (qq ^ 2 * yy ^ 2 + z ^ 2)) := by
  have hder : HasDerivAt (fun z ↦ nn * arctan (z / (qq * yy)) / (2 * π)) _ z :=
    (((hasDerivAt_id' _).div_const (qq * yy)).arctan.const_mul nn).div_const (2 * π)
  rw [hder.deriv]
  field_simp

end XRayRayBendingInThe
